import Mathlib

/-!
# Outflow and evaporation in spin coating

A flat, thin film of polymer solution covers a carrier that turns at angular speed w. The liquid is Newtonian, sticks to the carrier and has a stress-free upper surface; Coriolis forces and the inertia of the radial flow are neglected. H is the film thickness, r the distance from the axis, d the density and et the viscosity of the solution. Ss and Ll are the volumes of solids and solvent per area of the carrier, so H = Ss + Ll. Volumes add on mixing, and the composition is uniform over the thickness. The solids volume fraction is cc = Ss/(Ss + Ll). The viscosity follows the law et = ηₛ/(1 − cc)² with constant ηₛ, and Kc = d·w²/(3·ηₛ). Solvent evaporates at the constant rate q1, a volume per area and time.
-/

open Real

namespace OutflowAndEvaporationInSpinCoating

/-- For the radial volume flux d·w²·r·H³/(3·et) per unit length of circumference, a film of uniform thickness loses the volume 2·d·w²·H³/(3·et) per area and time by outflow. This loss is the same at every distance from the axis. -/
theorem outflow_loss_per_area_independent_of_radius (H et r w d : ℝ) (hH : 0 < H) (het : 0 < et) (hr : 0 < r) (hw : 0 < w) (hd : 0 < d) :
    deriv (fun r ↦ r * d * w ^ 2 * r * H ^ 3 / (3 * et)) r / r = 2 * d * w ^ 2 * H ^ 3 / (3 * et) := by
  have hder : HasDerivAt (fun r ↦ r * d * w ^ 2 * r * H ^ 3 / (3 * et)) _ r :=
    (((((hasDerivAt_id' _).mul_const d).mul_const (w ^ 2)).fun_mul (hasDerivAt_id' _)).mul_const (H ^ 3)).div_const (3 * et)
  rw [hder.deriv]
  field_simp
  ring

/-- Under the viscosity law, the solvent carried off by the outflow per area and time is 2·Kc·Ll³, whatever the amount of solids. -/
theorem solvent_outflow_depends_on_solvent_alone (Kc Ss Ll : ℝ) (hKc : 0 < Kc) (hSs : 0 < Ss) (hLl : 0 < Ll) :
    Ll / (Ss + Ll) * 2 * Kc * (Ll / (Ss + Ll)) ^ 2 * (Ss + Ll) ^ 3 = 2 * Kc * Ll ^ 3 := by
  field_simp

/-- The relative change of the solids per change of the solvent, 2·Kc·Ll²/(2·Kc·Ll³ + q1), is the derivative of ln(2·Kc·Ll³ + q1)/3 with respect to Ll. -/
theorem relative_solids_change_as_log_derivative (Kc q1 Ll : ℝ) (hKc : 0 < Kc) (hq1 : 0 < q1) (hLl : 0 < Ll) :
    deriv (fun Ll ↦ log (2 * Kc * Ll ^ 3 + q1) / 3) Ll = 2 * Kc * Ll ^ 2 / (2 * Kc * Ll ^ 3 + q1) := by
  have hder : HasDerivAt (fun Ll ↦ log (2 * Kc * Ll ^ 3 + q1) / 3) _ Ll :=
    (((((hasDerivAt_id' _).fun_pow 3).const_mul (2 * Kc)).add_const q1).log (by positivity)).div_const 3
  rw [hder.deriv]
  ring

/-- The squared solvent fraction (1 − cc)², to which the outflow coefficient d·w²/(3·et) is proportional, has a derivative with respect to cc equal to −2/(1 − cc) times itself. -/
theorem squared_solvent_fraction_solves_mobility_equation (cc : ℝ) (hcc : 0 < cc) (hne : 1 - cc ≠ 0) :
    deriv (fun cc ↦ (1 - cc) ^ 2) cc = (-2) * (1 - cc) ^ 2 / (1 - cc) := by
  have hder : HasDerivAt (fun cc ↦ (1 - cc) ^ 2) _ cc :=
    ((hasDerivAt_id' _).const_sub 1).fun_pow 2
  rw [hder.deriv]
  field_simp
  ring

end OutflowAndEvaporationInSpinCoating
